import Mathlib

/-!
# Mean release time of a diffusing species: exchange condition and area–volume relation for a sphere

A solid body starts with a uniform concentration of a mobile species and releases it by diffusion after its surroundings change to a new, fixed state. The diffusivity Dd and the surface exchange coefficient kk are positive constants. The mean release time is the volume average of a steady field w that satisfies Dd ∇²w = −1 in the body and, with surface exchange, −Dd ∂w/∂n = kk w on its surface, where n is the outward normal direction. For a sphere of radius a, the field is w(r) = (a² − r²)/(6 Dd) + a/(3 kk), with r the distance from the centre. For a fully absorbing surface, an upper bound on the mean release time at given volume rests on the isoperimetric inequality P³ ≥ 36π μ², where P is the surface area of a region and μ its volume.
-/

open Real

namespace MeanReleaseTimeOfADiffusing

/-- At the surface r = a of the sphere, −Dd times the derivative of the field (a² − r²)/(6 Dd) + a/(3 kk) with respect to r equals kk times the value of the field there. -/
theorem sphere_field_satisfies_surface_exchange_condition (a Dd kk : ℝ) (ha : 0 < a) (hDd : 0 < Dd) (hkk : 0 < kk) :
    (-Dd) * deriv (fun r ↦ (a ^ 2 - r ^ 2) / (6 * Dd) + a / (3 * kk)) a = kk * ((a ^ 2 - a ^ 2) / (6 * Dd) + a / (3 * kk)) := by
  have hder : HasDerivAt (fun r ↦ (a ^ 2 - r ^ 2) / (6 * Dd) + a / (3 * kk)) _ a :=
    ((((hasDerivAt_id' _).fun_pow 2).const_sub (a ^ 2)).div_const (6 * Dd)).add_const (a / (3 * kk))
  rw [hder.deriv]
  field_simp
  ring

/-- For a sphere of radius a, with surface area 4πa² and volume 4πa³/3, the cube of the area equals 36π times the square of the volume. -/
theorem sphere_area_cubed_eq_36_pi_volume_squared (a : ℝ) (ha : 0 < a) :
    (4 * π * a ^ 2) ^ 3 = 36 * π * (4 * π * a ^ 3 / 3) ^ 2 := by
  ring

end MeanReleaseTimeOfADiffusing
